import Mathlib

/-!
# Steady growth in ruthenium atomic layer deposition from a subsurface oxygen reservoir

In this model of ruthenium atomic layer deposition, the film stores subsurface oxygen with capacity X per area. Each oxidant pulse fills a fraction a of the vacant capacity; each precursor pulse removes a fraction b of the stored oxygen, depositing one Ru atom per ν oxygen atoms removed. Purges change nothing. With G the steady growth per cycle in Ru atoms per area, gs denotes νG/X; its fixed-point value gs = ab/(a + b − ab) is taken as a premise.

Filling is proportional to vacancy, so a = 1 − exp(−u), where u is the oxidant pulse time divided by the filling time constant at capacity X. Multiplying the capacity by m at fixed initial uptake rate multiplies that time constant by m. An empty reservoir then takes up m(1 − exp(−u/m)) per oxidant pulse, in units of X.
-/

open Real

namespace SteadyGrowthInRutheniumAtomicLayer

/-- The reciprocal of the dimensionless steady growth gs equals 1/a + 1/b − 1. -/
theorem reciprocal_steady_growth_as_sum (a b gs : ℝ) (ha : 0 < a) (hb : 0 < b) (hne : a + b - a * b ≠ 0) (hne1 : gs ≠ 0)
    (egs : gs = a * b / (a + b - a * b)) :
    1 / gs = 1 / a + 1 / b - 1 := by
  subst egs
  field_simp
  ring

/-- At fixed removal fraction b, the relative sensitivity of the steady growth to the filling fraction a, (a/gs)·∂gs/∂a, equals b/(a + b − ab). -/
theorem relative_sensitivity_of_growth_to_filling_fraction (a b gs : ℝ) (ha : 0 < a) (hb : 0 < b) (hne : a + b - a * b ≠ 0) (hne1 : gs ≠ 0)
    (egs : gs = a * b / (a + b - a * b)) :
    a * deriv (fun a ↦ a * b / (a + b - a * b)) a / gs = b / (a + b - a * b) := by
  subst egs
  have hder : HasDerivAt (fun a ↦ a * b / (a + b - a * b)) _ a :=
    ((hasDerivAt_id' _).mul_const b).fun_div (((hasDerivAt_id' _).add_const b).fun_sub ((hasDerivAt_id' _).mul_const b)) hne
  rw [hder.deriv]
  field_simp
  ring

/-- At fixed filling fraction a, the relative sensitivity of the steady growth to the removal fraction b, (b/gs)·∂gs/∂b, equals a/(a + b − ab). -/
theorem relative_sensitivity_of_growth_to_removal_fraction (a b gs : ℝ) (ha : 0 < a) (hb : 0 < b) (hne : a + b - a * b ≠ 0) (hne1 : gs ≠ 0)
    (egs : gs = a * b / (a + b - a * b)) :
    b * deriv (fun b ↦ a * b / (a + b - a * b)) b / gs = a / (a + b - a * b) := by
  subst egs
  have hder : HasDerivAt (fun b ↦ a * b / (a + b - a * b)) _ b :=
    ((hasDerivAt_id' _).const_mul a).fun_div (((hasDerivAt_id' _).const_add a).fun_sub ((hasDerivAt_id' _).const_mul a)) hne
  rw [hder.deriv]
  field_simp
  ring

/-- At fixed initial uptake rate and oxidant pulse time, the oxygen uptake of an empty reservoir, m(1 − exp(−u/m)), has derivative 1 − (1 + u/m)·exp(−u/m) with respect to the capacity factor m. -/
theorem derivative_of_empty_reservoir_uptake_with_capacity_factor (u m : ℝ) (hu : 0 < u) (hm : 0 < m) :
    deriv (fun m ↦ m * (1 - exp ((-u) / m))) m = 1 - (1 + u / m) * exp ((-u) / m) := by
  have hder : HasDerivAt (fun m ↦ m * (1 - exp ((-u) / m))) _ m :=
    (hasDerivAt_id' _).fun_mul (((hasDerivAt_const _ (-u)).fun_div (hasDerivAt_id' _) (by positivity)).exp.const_sub 1)
  rw [hder.deriv]
  field_simp
  ring

end SteadyGrowthInRutheniumAtomicLayer
